import Mathlib

/-!
# Displacing a Coulomb centre: the perturbation, the change of the 1s orbital and the flux of ∇(1/r)

The curvature of the electronic energy against a nuclear displacement is the sum of a bare term, from the second derivative of the Coulomb potential, and a vibronic term, from its first derivative. Three calculus steps behind these terms are proved here.

The first two concern a nonrelativistic one-electron ion with a point nucleus, in atomic units. Z is the nuclear charge, (x, y, z) is the electron's position measured from the undisplaced nucleus, and u is the displacement of the nucleus along the x axis. The ground state is proportional to exp(−Z√(x² + y² + z²)) and moves with the nucleus. Z, x, y and z are taken positive.

The third concerns the Coulomb kernel 1/r, where r is the radius of a sphere centred on the nucleus. Its flux fixes the delta function in ∇²(1/r) = −4πδ³(r), which enters the bare term.
-/

open Real

namespace DisplacingACoulombCentreThePerturbation

/-- For positive x, y, z and Z, the derivative of the electron's potential energy −Z/√((x − u)² + y² + z²) with respect to the nuclear displacement u, at u = 0, is −Zx/(√(x² + y² + z²))³. -/
theorem coulomb_potential_deriv_nuclear_displacement (x y z Z : ℝ) (hx : 0 < x) (hy : 0 < y) (hz : 0 < z) (hZ : 0 < Z)
    (hne : √((x - 0) ^ 2 + y ^ 2 + z ^ 2) ≠ 0) :
    deriv (fun u ↦ (-Z) / √((x - u) ^ 2 + y ^ 2 + z ^ 2)) 0 = (-Z) * x / (√(x ^ 2 + y ^ 2 + z ^ 2)) ^ 3 := by
  have hder : HasDerivAt (fun u ↦ (-Z) / √((x - u) ^ 2 + y ^ 2 + z ^ 2)) _ 0 :=
    (hasDerivAt_const _ (-Z)).fun_div ((((((hasDerivAt_id' _).const_sub x).fun_pow 2).add_const (y ^ 2)).add_const (z ^ 2)).sqrt (by positivity)) (by positivity)
  rw [hder.deriv]
  ring

/-- For positive x, y, z and Z, minus the x derivative of the unnormalised 1s orbital exp(−Z√(x² + y² + z²)) equals the orbital multiplied by Zx/√(x² + y² + z²). -/
theorem neg_x_deriv_of_1s_orbital (x y z Z : ℝ) (hx : 0 < x) (hy : 0 < y) (hz : 0 < z) (hZ : 0 < Z) :
    -deriv (fun x ↦ exp ((-Z) * √(x ^ 2 + y ^ 2 + z ^ 2))) x = Z * x / √(x ^ 2 + y ^ 2 + z ^ 2) * exp ((-Z) * √(x ^ 2 + y ^ 2 + z ^ 2)) := by
  have hder : HasDerivAt (fun x ↦ exp ((-Z) * √(x ^ 2 + y ^ 2 + z ^ 2))) _ x :=
    ((((((hasDerivAt_id' _).fun_pow 2).add_const (y ^ 2)).add_const (z ^ 2)).sqrt (by positivity)).const_mul (-Z)).exp
  rw [hder.deriv]
  ring

/-- For every radius r > 0, the sphere's area 4πr² times the radial derivative of 1/r equals −4π. This product is the outward flux of ∇(1/r) through the sphere. -/
theorem coulomb_kernel_flux_eq_neg_four_pi (r : ℝ) (hr : 0 < r) :
    4 * π * r ^ 2 * deriv (fun r ↦ 1 / r) r = (-4) * π := by
  have hder : HasDerivAt (fun r ↦ 1 / r) _ r :=
    (hasDerivAt_const _ 1).fun_div (hasDerivAt_id' _) (by positivity)
  rw [hder.deriv]
  field_simp
  ring

end DisplacingACoulombCentreThePerturbation
